import Mathlib

/-!
# Threshold of a quantum-well laser with logarithmic gain

An edge-emitting laser of cavity length L reaches threshold when its modal power gain equals the total loss t = b + A/L. Here b is the internal loss and A = ½ ln(1/(R₁R₂)), with facet power reflectivities R₁ and R₂. The gain is G₀ ln(J/J₀), where J is the terminal current density and J₀ its value at transparency; G₀, J₀ and b depend on neither J nor L. We write Lo = A/G₀ and y = 1/G₀. For n identical wells sharing the current equally, G₀ = n g and J₀ = n J₁, where g and J₁ are the values for one well; n is treated as a real number, and a = t/g. Constant prefactors of the threshold current and current density are left out.
-/

open Real

namespace ThresholdOfAQuantumWellLaser

/-- The derivative of the logarithm of the threshold current with respect to ln L is 1 − Lo/L. -/
theorem log_log_slope_of_threshold_current_in_cavity_length (L Lo : ℝ) (hL : 0 < L) (hLo : 0 < Lo) :
    L * deriv (fun L ↦ log (L * exp (Lo / L))) L = 1 - Lo / L := by
  have hder : HasDerivAt (fun L ↦ log (L * exp (Lo / L))) _ L :=
    ((hasDerivAt_id' _).fun_mul ((hasDerivAt_const _ Lo).fun_div (hasDerivAt_id' _) (by positivity)).exp).log (by positivity)
  rw [hder.deriv]
  field_simp
  ring

/-- The threshold current density in units of its transparency value, exp(t y), has the derivative t with respect to the inverse gain coefficient y at y = 0. -/
theorem threshold_density_slope_at_zero_inverse_gain (t : ℝ) (ht : 0 < t) :
    deriv (fun y ↦ exp (t * y)) 0 = t := by
  have hder : HasDerivAt (fun y ↦ exp (t * y)) _ 0 :=
    ((hasDerivAt_id' _).const_mul t).exp
  rw [hder.deriv]
  norm_num

/-- At fixed a, the derivative of the threshold current density n exp(a/n), in units of J₁, with respect to the number of wells n is exp(a/n) (1 − a/n). -/
theorem deriv_threshold_density_in_well_number (n a : ℝ) (hn : 0 < n) (ha : 0 < a) :
    deriv (fun n ↦ n * exp (a / n)) n = exp (a / n) * (1 - a / n) := by
  have hder : HasDerivAt (fun n ↦ n * exp (a / n)) _ n :=
    (hasDerivAt_id' _).fun_mul ((hasDerivAt_const _ a).fun_div (hasDerivAt_id' _) (by positivity)).exp
  rw [hder.deriv]
  field_simp
  ring

end ThresholdOfAQuantumWellLaser
